import Mathlib

/-!
# Eucken's thermal conductivity and the Prandtl number of an ideal gas

A pure, nonreacting ideal gas in the continuum regime has all modes at temperature T. Its viscosity is eta, rs = R/M is the gas constant over molar mass, cv and cp = cv + rs are heat capacities per unit mass, gam = cp/cv, and z = cv/rs − 3/2 is the reduced internal heat capacity.

Eucken's premise: thermal conductivity k divided by eta is cv with its translational part, 3·rs/2, weighted by 5/2 and its internal part by f = 1. The Prandtl number eta·cp/k is Prz for f = 1 and Prf for general f.

Ammonia is modelled as a classical nonlinear rotor with six harmonic vibrations sharing one vibrational temperature θ. With x = θ/T, Ein is Einstein's heat capacity per vibration in units of rs, z = 3/2 + 6·Ein, and Prx is the Prandtl number for f = 1.
-/

open Real

namespace EuckenSThermalConductivityAndThe

/-- Weighting the translational heat capacity 3·rs/2 by 5/2 and the internal heat capacity cv − 3·rs/2 by 1 gives the conductivity eta·(cv + 9·rs/4). -/
theorem eucken_conductivity_in_terms_of_cv (rs eta cv : ℝ) (hrs : 0 < rs) (heta : 0 < eta) (hcv : 0 < cv) :
    eta * (5 / 2 * (3 * rs / 2) + (cv - 3 * rs / 2)) = eta * (cv + 9 * rs / 4) := by
  ring

/-- With cv = rs·(z + 3/2), Eucken's conductivity equals eta·rs·(15/4 + z). -/
theorem eucken_conductivity_in_terms_of_internal_heat_capacity (z rs eta : ℝ) (hz : 0 < z) (hrs : 0 < rs) (heta : 0 < eta) :
    eta * (rs * (z + 3 / 2) + 9 * rs / 4) = eta * rs * (15 / 4 + z) := by
  ring

/-- With cv = rs/(gam − 1), Eucken's Prandtl number (cv + rs)/(cv + 9·rs/4) equals 4·gam/(9·gam − 5). -/
theorem prandtl_in_terms_of_heat_capacity_ratio (gam rs : ℝ) (hgam : 0 < gam) (hrs : 0 < rs) (hne : rs / (gam - 1) + 9 * rs / 4 ≠ 0)
    (hne1 : gam - 1 ≠ 0) (hne2 : 9 * gam - 5 ≠ 0) :
    (rs / (gam - 1) + rs) / (rs / (gam - 1) + 9 * rs / 4) = 4 * gam / (9 * gam - 5) := by
  field_simp
  ring

/-- Eucken's Prandtl number Prz = (z + 5/2)/(15/4 + z) equals 1 − 5/(4z + 15). -/
theorem prandtl_in_terms_of_internal_heat_capacity (z Prz : ℝ) (hz : 0 < z) (ePrz : Prz = (z + 5 / 2) / (15 / 4 + z)) :
    Prz = 1 - 5 / (4 * z + 15) := by
  subst ePrz
  field_simp
  ring

/-- At the heat capacity ratio gam = (2z + 5)/(2z + 3), the form 4·gam/(9·gam − 5) equals the Prandtl number Prz = (z + 5/2)/(15/4 + z). -/
theorem prandtl_forms_in_gam_and_z_agree (z Prz : ℝ) (hz : 0 < z) (hne : 9 * ((2 * z + 5) / (2 * z + 3)) - 5 ≠ 0)
    (ePrz : Prz = (z + 5 / 2) / (15 / 4 + z)) :
    4 * ((2 * z + 5) / (2 * z + 3)) / (9 * ((2 * z + 5) / (2 * z + 3)) - 5) = Prz := by
  subst ePrz
  grind

/-- For z > 0, the derivative of Eucken's Prandtl number with respect to z is 20/(4z + 15)². -/
theorem prandtl_derivative_wrt_internal_heat_capacity (z : ℝ) (hz : 0 < z) :
    deriv (fun z ↦ (z + 5 / 2) / (15 / 4 + z)) z = 20 / (4 * z + 15) ^ 2 := by
  have hder : HasDerivAt (fun z ↦ (z + 5 / 2) / (15 / 4 + z)) _ z :=
    ((hasDerivAt_id' _).add_const (5 / 2)).fun_div ((hasDerivAt_id' _).const_add (15 / 4)) (by positivity)
  rw [hder.deriv]
  field_simp
  ring

/-- For the ammonia model, with z = 3/2 + 6·Ein and Ein = x²eˣ/(eˣ − 1)², Eucken's Prandtl number equals Prx = 1 − 5/(21 + 24·Ein). -/
theorem prandtl_of_ammonia_model (x Ein Prx : ℝ) (hx : 0 < x) (hne : (exp x - 1) ^ 2 ≠ 0) (hne1 : 21 + 24 * Ein ≠ 0)
    (hne2 : 15 / 4 + (3 / 2 + 6 * Ein) ≠ 0) (eEin : Ein = x ^ 2 * exp x / (exp x - 1) ^ 2)
    (ePrx : Prx = 1 - 5 / (21 + 24 * Ein)) :
    (3 / 2 + 6 * Ein + 5 / 2) / (15 / 4 + (3 / 2 + 6 * Ein)) = Prx := by
  subst ePrx eEin
  field_simp
  ring

/-- For an internal weight f > 0, the reduced conductivity k/(eta·rs) = 15/4 + f·z equals (15/4)·(1 + s), where s = 4fz/15 is the ratio of internal to translational conduction. -/
theorem reduced_conductivity_factors_for_general_weight (z f : ℝ) (hz : 0 < z) (hf : 0 < f) :
    15 / 4 + f * z = 15 / 4 * (1 + 4 * f * z / 15) := by
  ring

/-- For an internal weight f > 0, the Prandtl number Prf = (z + 5/2)/(15/4 + f·z) equals (4z + 10)/15 divided by 1 + s, where s = 4fz/15. -/
theorem prandtl_for_general_weight (z f Prf : ℝ) (hz : 0 < z) (hf : 0 < f) (ePrf : Prf = (z + 5 / 2) / (15 / 4 + f * z)) :
    Prf = (4 * z + 10) / 15 / (1 + 4 * f * z / 15) := by
  subst ePrf
  field_simp
  ring

/-- At fixed z, f times the derivative with respect to f of the logarithm of the reduced conductivity 15/4 + f·z equals s/(1 + s), the internal share of conduction, where s = 4fz/15. -/
theorem conductivity_sensitivity_equals_internal_share (z f : ℝ) (hz : 0 < z) (hf : 0 < f) :
    f * deriv (fun f ↦ log (15 / 4 + f * z)) f = 4 * f * z / 15 / (1 + 4 * f * z / 15) := by
  have hder : HasDerivAt (fun f ↦ log (15 / 4 + f * z)) _ f :=
    (((hasDerivAt_id' _).mul_const z).const_add (15 / 4)).log (by positivity)
  rw [hder.deriv]
  field_simp

end EuckenSThermalConductivityAndThe
